import Mathlib

/-!
# Copper polishing with reaction and detachment in series

A copper surface is polished through many equivalent sites. Copper leaves only by detachment of reacted material, and each detachment exposes a bare site. Rates are copper thicknesses removed per unit time, averaged over the polished area. Rc is the removal rate if reacted material is detached the instant it forms, Rm the rate if every site is already reacted. Both are constant and can be set independently. A reacted site holds the copper thickness b; a bare site reacts with probability Rc/b per unit time, and a reacted one is detached with probability Rm/b per unit time. thx is the reacted fraction of sites at time t after a start from a bare surface. m is one of the two limits and r its ratio to the other. R0 is a common value of both limits, g a factor applied to one of them, and d a fractional deviation from R0.
-/

open Real

namespace CopperPolishingWithReactionAndDetachment

/-- The copper thickness b removed per cycle, divided by the sum of the mean waits for reaction and detachment, equals Rc·Rm/(Rc + Rm). The thickness b cancels. -/
theorem removal_rate_from_mean_cycle_time (Rc Rm b : ℝ) (hRc : 0 < Rc) (hRm : 0 < Rm) (hb : 0 < b) :
    b / (b / Rc + b / Rm) = Rc * Rm / (Rc + Rm) := by
  field_simp
  ring

/-- If one limit is m and the other is m/r, the steady removal rate is m/(1 + r). -/
theorem removal_rate_from_one_limit_and_ratio (r m : ℝ) (hr : 0 < r) (hm : 0 < m) :
    m * (m / r) / (m + m / r) = m / (1 + r) := by
  field_simp
  ring

/-- The steady removal rate equals a quarter of the sum of the two limits, minus the square of their difference divided by four times their sum. -/
theorem removal_rate_eq_quarter_sum_sub_square (Rc Rm : ℝ) (hRc : 0 < Rc) (hRm : 0 < Rm) :
    Rc * Rm / (Rc + Rm) = (Rc + Rm) / 4 - (Rc - Rm) ^ 2 / (4 * (Rc + Rm)) := by
  field_simp
  ring

/-- The reacted fraction Rc/(Rc + Rm)·(1 − exp(−(Rc + Rm)t/b)) satisfies the site balance: its time derivative is the rate at which bare sites react minus the rate at which reacted sites are detached. -/
theorem reacted_fraction_satisfies_site_balance (Rc Rm b t thx : ℝ) (hRc : 0 < Rc) (hRm : 0 < Rm) (hb : 0 < b) (ht : 0 < t)
    (ethx : thx = Rc / (Rc + Rm) * (1 - exp ((-(Rc + Rm)) * t / b))) :
    deriv (fun t ↦ Rc / (Rc + Rm) * (1 - exp ((-(Rc + Rm)) * t / b))) t = (Rc * (1 - thx) - Rm * thx) / b := by
  subst ethx
  have hder : HasDerivAt (fun t ↦ Rc / (Rc + Rm) * (1 - exp ((-(Rc + Rm)) * t / b))) _ t :=
    ((((hasDerivAt_id' _).const_mul (-(Rc + Rm))).div_const b).exp.const_sub 1).const_mul (Rc / (Rc + Rm))
  rw [hder.deriv]
  field_simp
  ring

/-- The derivative of the steady removal rate with respect to the chemical limit Rc, at fixed Rm, is Rm²/(Rc + Rm)². -/
theorem deriv_removal_rate_chemical_limit (Rc Rm : ℝ) (hRc : 0 < Rc) (hRm : 0 < Rm) :
    deriv (fun Rc ↦ Rc * Rm / (Rc + Rm)) Rc = Rm ^ 2 / (Rc + Rm) ^ 2 := by
  have hder : HasDerivAt (fun Rc ↦ Rc * Rm / (Rc + Rm)) _ Rc :=
    ((hasDerivAt_id' _).mul_const Rm).fun_div ((hasDerivAt_id' _).add_const Rm) (by positivity)
  rw [hder.deriv]
  ring

/-- The derivative of the steady removal rate with respect to the mechanical limit Rm, at fixed Rc, is Rc²/(Rc + Rm)². -/
theorem deriv_removal_rate_mechanical_limit (Rc Rm : ℝ) (hRc : 0 < Rc) (hRm : 0 < Rm) :
    deriv (fun Rm ↦ Rc * Rm / (Rc + Rm)) Rm = Rc ^ 2 / (Rc + Rm) ^ 2 := by
  have hder : HasDerivAt (fun Rm ↦ Rc * Rm / (Rc + Rm)) _ Rm :=
    ((hasDerivAt_id' _).const_mul Rc).fun_div ((hasDerivAt_id' _).const_add Rc) (by positivity)
  rw [hder.deriv]
  ring

/-- Two limits start at R0, and either one is multiplied by g or the same total change is divided equally between both. The steady removal rate with the shared change minus that with the single change is R0(g − 1)²/(4(1 + g)). -/
theorem shared_sub_single_limit_change (g R0 : ℝ) (hg : 0 < g) (hR0 : 0 < R0) :
    R0 * (1 + g) / 4 - R0 * g / (1 + g) = R0 * (g - 1) ^ 2 / (4 * (1 + g)) := by
  field_simp
  ring

/-- If the two limits are R0(1 + d) and R0(1 − d), the steady removal rate is (R0/2)(1 − d²). -/
theorem removal_rate_opposite_deviations (R0 d : ℝ) (hR0 : 0 < R0) (hd : 0 < d) (hne : R0 * (1 + d) + R0 * (1 - d) ≠ 0) :
    R0 * (1 + d) * R0 * (1 - d) / (R0 * (1 + d) + R0 * (1 - d)) = R0 / 2 * (1 - d ^ 2) := by
  field_simp
  ring

end CopperPolishingWithReactionAndDetachment
